import Mathlib

/-!
# The KLI exchange potential of a system with two occupied levels

A closed-shell molecule has two occupied levels, the highest H and a deeper M. Exchange is described by the local Krieger–Li–Iafrate (KLI) potential v_x, and K is the nonlocal Fock exchange operator. At one point in space, densM and densH are the one-spin level densities n_M and n_H. potM and potH are the level exchange potentials u_M and u_H, defined by n_a u_a = Σ φ_i Kφ_i over the orbitals of level a. cc is the constant C = ⟨φ_M|v_x − K|φ_M⟩, with the energy zero chosen so that the corresponding constant of H vanishes. vtwo is v_x, given as a premise by v_x = [n_M(u_M + C) + n_H u_H]/(n_M + n_H). The overlap density is Q = n_M n_H/(n_M + n_H). Both identities are pointwise and are stated for positive densM, densH, potM, potH and cc.
-/

open Real

namespace TheKliExchangePotentialOfA

/-- For the two-level KLI potential, the density of the deeper level times v_x − u_M − C equals the overlap density times u_H − u_M − C: n_M(v_x − u_M − C) = Q(u_H − u_M − C). -/
theorem deeper_level_weighted_potential_difference_via_overlap_density (densM densH potM potH cc vtwo : ℝ) (hdensM : 0 < densM) (hdensH : 0 < densH)
    (hpotM : 0 < potM) (hpotH : 0 < potH) (hcc : 0 < cc)
    (evtwo : vtwo = (densM * (potM + cc) + densH * potH) / (densM + densH)) :
    densM * (vtwo - potM - cc) = densM * densH / (densM + densH) * (potH - potM - cc) := by
  subst evtwo
  field_simp
  ring

/-- For the two-level KLI potential, the density of the highest level times v_x − u_H equals minus the overlap density times u_H − u_M − C: n_H(v_x − u_H) = −Q(u_H − u_M − C). -/
theorem highest_level_weighted_potential_difference_via_overlap_density (densM densH potM potH cc vtwo : ℝ) (hdensM : 0 < densM) (hdensH : 0 < densH)
    (hpotM : 0 < potM) (hpotH : 0 < potH) (hcc : 0 < cc)
    (evtwo : vtwo = (densM * (potM + cc) + densH * potH) / (densM + densH)) :
    densH * (vtwo - potH) = (-densM) * densH / (densM + densH) * (potH - potM - cc) := by
  subst evtwo
  field_simp
  ring

end TheKliExchangePotentialOfA
